import Mathlib

/-!
# Oxide growth on silicon under a steady current

A flat oxide film of thickness Xx lies between a silicon wafer and an oxygen plasma. Doubly charged oxygen ions and electrons carry current through it. Sg is the total conductivity, u its ionic fraction and 1 − u its electronic fraction, all constant. G is the free energy released per ion delivered to the silicon, divided by the magnitude of the ion's charge. Jc is the magnitude of the current density, which counts as positive from wafer to plasma; reversed current is −Jc.

With V the voltage of the wafer relative to the plasma face, the electronic current density is Sg(1 − u)V/Xx and the ionic one is Sg u(V + G)/Xx. The growth rate is proportional to the ionic one.

For growth from zero thickness under positive current, x is the thickness divided by Sg(1 − u)G/Jc, and the scaled time is x − ln(1 + x).
-/

open Real

namespace OxideGrowthOnSiliconUnderA

/-- At the wafer voltage Jc Xx/Sg − u G, the ionic and electronic current densities add up to Jc. -/
theorem ionic_add_electronic_current_eq_total (Sg u G Jc Xx : ℝ) (hSg : 0 < Sg) (hu : 0 < u) (hG : 0 < G) (hJc : 0 < Jc) (hXx : 0 < Xx) :
    Sg * u * (Jc * Xx / Sg - u * G + G) / Xx + Sg * (1 - u) * (Jc * Xx / Sg - u * G) / Xx = Jc := by
  field_simp
  ring

/-- At the wafer voltage Jc Xx/Sg − u G, the ionic current density equals u(Jc + Sg(1 − u)G/Xx). -/
theorem ionic_current_at_set_total_current (Sg u G Jc Xx : ℝ) (hSg : 0 < Sg) (hu : 0 < u) (hG : 0 < G) (hJc : 0 < Jc) (hXx : 0 < Xx) :
    Sg * u * (Jc * Xx / Sg - u * G + G) / Xx = u * (Jc + Sg * (1 - u) * G / Xx) := by
  field_simp
  ring

/-- The scaled time x − ln(1 + x), divided by x times its derivative with respect to x, equals (1 + x)(x − ln(1 + x))/x². This ratio is the local exponent of growth. -/
theorem local_growth_exponent_formula (x : ℝ) (hx : 0 < x) (hne : x * deriv (fun x ↦ x - log (1 + x)) x ≠ 0) :
    (x - log (1 + x)) / (x * deriv (fun x ↦ x - log (1 + x)) x) = (1 + x) * (x - log (1 + x)) / x ^ 2 := by
  have hder : HasDerivAt (fun x ↦ x - log (1 + x)) _ x :=
    (hasDerivAt_id' _).fun_sub (((hasDerivAt_id' _).const_add 1).log (by positivity))
  rw [hder.deriv]
  grind

/-- At fixed thickness and positive current, the derivative of the ionic current density with respect to the ionic fraction is zero where that fraction equals (1 + Jc Xx/(Sg G))/2. -/
theorem ionic_current_stationary_in_ionic_fraction (Sg G Jc Xx : ℝ) (hSg : 0 < Sg) (hG : 0 < G) (hJc : 0 < Jc) (hXx : 0 < Xx) :
    deriv (fun u ↦ u * (Jc + Sg * (1 - u) * G / Xx)) ((1 + Jc * Xx / (Sg * G)) / 2) = 0 := by
  have hder : HasDerivAt (fun u ↦ u * (Jc + Sg * (1 - u) * G / Xx)) _ ((1 + Jc * Xx / (Sg * G)) / 2) :=
    (hasDerivAt_id' _).fun_mul ((((((hasDerivAt_id' _).const_sub 1).const_mul Sg).mul_const G).div_const Xx).const_add Jc)
  rw [hder.deriv]
  field_simp
  ring

/-- Under the reversed current −Jc, the wafer voltage at the stopped thickness Sg(1 − u)G/Jc is −G. -/
theorem voltage_at_stopped_thickness (Sg u G Jc : ℝ) (hSg : 0 < Sg) (hu : 0 < u) (hG : 0 < G) (hJc : 0 < Jc) :
    (-Jc) * (Sg * (1 - u) * G / Jc) / Sg - u * G = -G := by
  field_simp
  ring

end OxideGrowthOnSiliconUnderA
